import Mathlib

/-!
# Trench width at which the number of diblock lamellar periods changes

An incompressible, strongly segregated melt of symmetric AB diblock copolymer forms lamellae parallel to the walls of a trench of width W. Blocks stretch uniformly as Gaussian chains; interfaces have tension γ. With period L and natural period L₀, lam = L/L₀ and ww = W/L₀. The free energy per chain, divided by its minimum, is (lam² + 2/lam)/3. Free energies per wall area are in units of γ, omitting wall terms. A monolayer (half a period) contributes lam³/2 + 1; kk counts monolayers. With A on both walls, kk = 2·nn, where nn counts periods, and the stack has free energy g(nn) = ww³/nn² + 2·nn. Unstrained melt would have 3·ww; the excess is the strain energy. The switch width is the value of ww at which g(nn) = g(nn+1). All four variables are treated as positive reals.
-/

open Real

namespace TrenchWidthAtWhichTheNumber

/-- The excess free energy per chain, as a fraction of the free energy at the natural period, equals (lam − 1)²·(1/3 + 2/(3·lam)). -/
theorem strain_cost_per_chain_factorises (lam : ℝ) (hlam : 0 < lam) :
    (lam ^ 2 + 2 / lam) / 3 - 1 = (lam - 1) ^ 2 * (1 / 3 + 2 / (3 * lam)) := by
  field_simp
  ring

/-- The free energies of kk equally thick monolayers filling the trench, each with lam = 2·ww/kk, add up to 4·ww³/kk² + kk. -/
theorem free_energy_of_equal_monolayers (ww kk : ℝ) (hww : 0 < ww) (hkk : 0 < kk) :
    kk * ((2 * ww / kk) ^ 3 / 2 + 1) = 4 * ww ^ 3 / kk ^ 2 + kk := by
  field_simp
  ring

/-- For kk = 2·nn monolayers, that is nn periods, the free energy 4·ww³/kk² + kk equals ww³/nn² + 2·nn. -/
theorem stack_free_energy_in_terms_of_periods (ww nn : ℝ) (hww : 0 < ww) (hnn : 0 < nn) :
    4 * ww ^ 3 / (2 * nn) ^ 2 + 2 * nn = ww ^ 3 / nn ^ 2 + 2 * nn := by
  ring

/-- At fixed width, g(nn+1) − g(nn) = 2·(1 − ww³/wₙ³), where wₙ³ = 2·nn²·(nn + 1)²/(2·nn + 1) is the cube of the switch width. -/
theorem free_energy_change_on_adding_a_period (ww nn : ℝ) (hww : 0 < ww) (hnn : 0 < nn) :
    ww ^ 3 / (nn + 1) ^ 2 + 2 * (nn + 1) - ww ^ 3 / nn ^ 2 - 2 * nn = 2 * (1 - ww ^ 3 / (2 * nn ^ 2 * (nn + 1) ^ 2 / (2 * nn + 1))) := by
  field_simp
  ring

/-- With m = nn + 1/2, the cube of the switch width, 2·nn²·(nn + 1)²/(2·nn + 1), equals m³·(1 − 1/(4m²))². -/
theorem switch_width_cubed_in_terms_of_half_integer (nn : ℝ) (hnn : 0 < nn) :
    2 * nn ^ 2 * (nn + 1) ^ 2 / (2 * nn + 1) = (nn + 1 / 2) ^ 3 * (1 - 1 / (4 * (nn + 1 / 2) ^ 2)) ^ 2 := by
  field_simp
  ring

/-- With m = nn + 1/2, the reduced width m − 1/(4m) equals 2·nn·(nn + 1)/(2·nn + 1), the harmonic mean of the commensurate widths nn and nn + 1. -/
theorem shifted_half_integer_eq_harmonic_mean_of_commensurate_widths (nn : ℝ) (hnn : 0 < nn) :
    nn + 1 / 2 - 1 / (4 * (nn + 1 / 2)) = 2 * nn * (nn + 1) / (2 * nn + 1) := by
  field_simp
  ring

/-- The strain energy g(nn) − 3·ww of a stack of nn periods equals (ww − nn)²·(ww + 2·nn)/nn². -/
theorem stack_strain_energy_factorises (ww nn : ℝ) (hww : 0 < ww) (hnn : 0 < nn) :
    ww ^ 3 / nn ^ 2 + 2 * nn - 3 * ww = (ww - nn) ^ 2 * (ww + 2 * nn) / nn ^ 2 := by
  field_simp
  ring

/-- At a fixed number of periods nn, the derivative of the strain energy with respect to the reduced width ww is 3·(ww²/nn² − 1). -/
theorem derivative_of_strain_energy_with_respect_to_width (ww nn : ℝ) (hww : 0 < ww) (hnn : 0 < nn) :
    deriv (fun ww ↦ (ww - nn) ^ 2 * (ww + 2 * nn) / nn ^ 2) ww = 3 * (ww ^ 2 / nn ^ 2 - 1) := by
  have hder : HasDerivAt (fun ww ↦ (ww - nn) ^ 2 * (ww + 2 * nn) / nn ^ 2) _ ww :=
    ((((hasDerivAt_id' _).sub_const nn).fun_pow 2).fun_mul ((hasDerivAt_id' _).add_const (2 * nn))).div_const (nn ^ 2)
  rw [hder.deriv]
  field_simp
  ring

end TrenchWidthAtWhichTheNumber
